import Mathlib

/-!
# Undercut front in a two-rate resist stack

A resist bilayer is developed from a trench whose wall initially stands at x = 0. The upper layer dissolves at the rate R1 and the lower layer at the larger rate R2 = R1 + g, each along the local surface normal. Both rates are constant and independent of direction. The interface between the layers is opened from the trench at the speed R2, and the upper layer is then attacked from below. x is the horizontal distance from the initial wall, and t is the time since development began. sq is the rate ratio R1/R2, which is the sine of the acute angle θ between the undercut front and the interface. cq and tq are the cosine and tangent of θ. zf is the height (R2·t − x)·tq of the undercut front above the interface.
-/

open Real

namespace UndercutFrontInATwoRate

/-- On the straight line z = (R2·t − x)·tan θ, the arrival time from below, x/R2 + z·cos θ/R1, equals t. -/
theorem arrival_time_on_undercut_front (x t R1 g R2 sq cq tq zf : ℝ) (hx : 0 < x) (ht : 0 < t) (hR1 : 0 < R1) (hg : 0 < g)
    (hne : cq ≠ 0) (eR2 : R2 = R1 + g) (esq : sq = R1 / R2) (ecq : cq = √(1 - sq ^ 2))
    (etq : tq = sq / cq) (ezf : zf = (R2 * t - x) * tq) :
    x / (R1 + g) + zf * √(1 - (R1 / (R1 + g)) ^ 2) / R1 = t := by
  subst ezf etq ecq esq eR2
  grind

/-- The front z = R1·(t − x/R2), in which each column dissolves only vertically after being opened from below, has the normal speed (∂z/∂t)/√(1 + (∂z/∂x)²) = R1/√(1 + (R1/R2)²). -/
theorem normal_speed_of_vertical_dissolution_front (x t R1 g R2 sq : ℝ) (hx : 0 < x) (ht : 0 < t) (hR1 : 0 < R1) (hg : 0 < g)
    (hne : √(1 + (deriv (fun x ↦ R1 * (t - x / (R1 + g))) x) ^ 2) ≠ 0) (eR2 : R2 = R1 + g)
    (esq : sq = R1 / R2) :
    deriv (fun t ↦ R1 * (t - x / (R1 + g))) t / √(1 + (deriv (fun x ↦ R1 * (t - x / (R1 + g))) x) ^ 2) = R1 / √(1 + sq ^ 2) := by
  subst esq eR2
  have hder1 : HasDerivAt (fun t ↦ R1 * (t - x / (R1 + g))) _ t :=
    ((hasDerivAt_id' _).sub_const (x / (R1 + g))).const_mul R1
  have hder2 : HasDerivAt (fun x ↦ R1 * (t - x / (R1 + g))) _ x :=
    (((hasDerivAt_id' _).div_const (R1 + g)).const_sub t).const_mul R1
  rw [hder1.deriv, hder2.deriv]
  ring

end UndercutFrontInATwoRate
